import Mathlib

/-!
# Kirkwood factor of hydrogen-bonded chains with free rotation

Rigid molecules with dipoles of equal magnitude form hydrogen-bonded chains without rings. The bonds are straight, rotation about each is free and independent, and unconnected molecules are uncorrelated. Each successive bond is intact with probability pp, independently of the others. For |pp·tt| < 1 the Kirkwood factor is g = 1 + 2·pp·cc/(1 − pp·tt). Here cc is the mean scalar product of the unit dipole vectors of two directly bonded molecules, and tt is the cosine of the angle between successive bond vectors, each pointing from donor to acceptor oxygen.

In a model of 1-propanol with ideal tetrahedral directions at the oxygen, x is the ratio of the C–O moment to the O–H moment, both pointing away from oxygen. There the bond cosine is 1/3 and the dipole correlation of bonded neighbours is (1 + x)(3 − x)/(3(3 − 2x + 3x²)).
-/

open Real

namespace KirkwoodFactorOfHydrogenBondedChains

/-- When the bond cosine equals the neighbour dipole correlation cc, the Kirkwood factor 1 + 2·pp·cc/(1 − pp·cc) equals (1 + pp·cc)/(1 − pp·cc). -/
theorem kirkwood_factor_of_chain_with_equal_correlation_and_bond_cosine (pp cc : ℝ) (hpp : 0 < pp) (hcc : 0 < cc) (hne : 1 - pp * cc ≠ 0) :
    1 + 2 * pp * cc / (1 - pp * cc) = (1 + pp * cc) / (1 - pp * cc) := by
  field_simp
  ring

/-- The chain formula for the Kirkwood factor, taken at bond probability 1 minus its value at pp, gives 2·cc·(1 − pp)/((1 − tt)(1 − pp·tt)). -/
theorem kirkwood_factor_gap_to_fully_bonded_value (pp cc tt : ℝ) (hpp : 0 < pp) (hcc : 0 < cc) (htt : 0 < tt) (hne : 1 - tt ≠ 0)
    (hne1 : 1 - pp * tt ≠ 0) (hne2 : (1 - tt) * (1 - pp * tt) ≠ 0) :
    2 * cc / (1 - tt) - 2 * pp * cc / (1 - pp * tt) = 2 * cc * (1 - pp) / ((1 - tt) * (1 - pp * tt)) := by
  grind

/-- In the 1-propanol model, the dipole correlation of bonded neighbours minus the bond cosine 1/3 equals 4x(1 − x)/(3(3 − 2x + 3x²)). -/
theorem propanol_dipole_correlation_minus_bond_cosine (x : ℝ) (hx : 0 < x) (hne : 3 * (3 - 2 * x + 3 * x ^ 2) ≠ 0) :
    (1 + x) * (3 - x) / (3 * (3 - 2 * x + 3 * x ^ 2)) - 1 / 3 = 4 * x * (1 - x) / (3 * (3 - 2 * x + 3 * x ^ 2)) := by
  grind

end KirkwoodFactorOfHydrogenBondedChains
